# DFT+U leaves a symmetric, unpolarised, half-filled band of half-width $W$ unshifted; Hubbard-I splits it by $\sqrt{W^2+U^2}-W$

Take a single level at the Fermi energy, $e=0$, with occupation $n=1/2$ per spin and interaction $U>0$. With the fully localised double counting, the DFT+U shift $U(1/2-n)$ vanishes, so the level stays at zero. The Hubbard-I pole equation $x-U^2/(4x)=0$ instead gives $x=\pm U/2$: the level splits in two.

Now let the band energies $e$ fill $[-W,W]$, with $W\ge 0$ and a density of states symmetric about $e=0$. In DFT+U, $n$ is now the occupation per spin of the local orbital from which the band is built, not the occupation of each band level; with $n=1/2$ the result is still $[-W,W]$. With $g=\sqrt{W^2+U^2}-W$, the Hubbard-I poles fill exactly

$$[-(g/2+W),\,-g/2]\;\cup\;[g/2,\,g/2+W].$$

The term $U^2/(4x)$ is the self-energy of an isolated half-filled site without spin polarisation, its static part absorbed in the energy zero. Hubbard-I uses it for the whole band.

## From the pole equation to the band edges

For $x\neq0$, multiplying $x-e-U^2/(4x)=0$ by $4x$ gives $4x^2-4ex=U^2$, with the two distinct real roots

$$x=\frac{e\pm\sqrt{e^2+U^2}}{2}.$$

To find which energies occur, fix $x>0$ and read the equation backwards: $e=x-U^2/(4x)$. Since $(g+W)^2=W^2+U^2$, we have $g^2+2Wg=U^2$, and therefore

$$4x(e+W)=4x^2+4Wx-U^2=(2x-g)(2x+g+2W),$$
$$4x(W-e)=U^2+4Wx-4x^2=(g+2W-2x)(2x+g).$$

Because $U>0$, also $g>0$, so $x$, $2x+g$ and $2x+g+2W$ are all positive. Hence $-W\le e\le W$ holds exactly when $g/2\le x\le g/2+W$. Changing the signs of both $e$ and $x$ preserves the pole equation, which gives the lower band.

Finally, $g^2\le U^2$ gives $g\le U$. For $W>0$, the identity $g=U^2/(2W+g)$ then yields

$$\frac{U^2}{2W+U}\le g\le\frac{U^2}{2W}.$$

## The two spectra as sets of real numbers

```lean
import Mathlib

open Set

namespace HalfFilledHubbardBand

noncomputable section
```

The DFT+U spectrum is the image of the band under a uniform shift. The shift $U(1/2-n)$ is that of the fully localised double counting; other choices can give other shifts. The local occupation per spin `n` is an input and is not determined self-consistently. Spin-polarised solutions, in which the two spins have different occupations and shifts, are not treated.

```lean
/-- The DFT+U spectrum of a band with energies in `[-W, W]`: every level is shifted by `U (1/2 -
n)`, where `n` is the occupation per spin of the local orbital. -/
def dftUSpectrum (W U n : ℝ) : Set ℝ :=
  (fun e => e + U * (1 / 2 - n)) '' Icc (-W) W
```

A Hubbard-I pole is a nonzero real solution of the pole equation, with energies measured from the Fermi level. Lean sets division by zero to zero, so without `x ≠ 0` the value $x=0$ would pass as a pole at $e=0$.

```lean
/-- `x` is a pole of the half-filled Hubbard-I Green function at band energy `e`, with
self-energy `U² / (4x)` and energies measured from the Fermi level. -/
def IsHubbardIPole (U e x : ℝ) : Prop :=
  x ≠ 0 ∧ x - e - U ^ 2 / (4 * x) = 0
```

The Hubbard-I spectrum collects the poles over the whole band. It records positions only, without spectral weights or a density of states.

```lean
/-- The Hubbard-I spectrum: all poles for band energies in `[-W, W]`. -/
def hubbardISpectrum (W U : ℝ) : Set ℝ :=
  {x | ∃ e ∈ Icc (-W) W, IsHubbardIPole U e x}
```

The name `hubbardGap` stands for $g$; that $g$ separates two bands is proved below.

```lean
/-- The energy `√(W² + U²) - W`. -/
def hubbardGap (W U : ℝ) : ℝ := √(W ^ 2 + U ^ 2) - W
```

## Two poles for each band energy

The first lemma clears the denominator. In the reverse direction, $x=0$ would force $U=0$, so the quadratic already excludes it.

```lean
/-- For nonzero `U` the pole condition is a quadratic equation in the energy. -/
theorem pole_iff_quadratic {U : ℝ} (hU : U ≠ 0) (e x : ℝ) :
    IsHubbardIPole U e x ↔ 4 * x ^ 2 - 4 * e * x = U ^ 2 := by
  constructor
  · rintro ⟨hx, h⟩
    have h2 : U ^ 2 / (4 * x) = x - e := by linarith
    rw [div_eq_iff (mul_ne_zero four_ne_zero hx)] at h2
    linear_combination -h2
  · intro h
    have hx : x ≠ 0 := by
      intro h0
      rw [h0] at h
      exact hU ((pow_eq_zero_iff two_ne_zero).1 (by linear_combination -h))
    have h2 : U ^ 2 / (4 * x) = x - e := by
      rw [div_eq_iff (mul_ne_zero four_ne_zero hx)]
      linear_combination -h
    exact ⟨hx, by linarith⟩
```

Writing $s=\sqrt{e^2+U^2}$, the next proof factors the quadratic as $(2x-e+s)(2x-e-s)=0$. The roots differ because $s>0$.

```lean
/-- For nonzero `U` each band energy `e` has exactly two distinct real Hubbard-I poles, `(e ± √(e² +
U²)) / 2`. -/
theorem two_poles {U : ℝ} (hU : U ≠ 0) (e : ℝ) :
    (e - √(e ^ 2 + U ^ 2)) / 2 ≠ (e + √(e ^ 2 + U ^ 2)) / 2 ∧
    ∀ x, IsHubbardIPole U e x ↔
      x = (e - √(e ^ 2 + U ^ 2)) / 2 ∨ x = (e + √(e ^ 2 + U ^ 2)) / 2 := by
  have hpos : 0 < e ^ 2 + U ^ 2 := by positivity
  have hs := Real.sqrt_pos.2 hpos
  have hsq := Real.sq_sqrt hpos.le
  set s := √(e ^ 2 + U ^ 2)
  refine ⟨fun h => by linarith, fun x => ?_⟩
  rw [pole_iff_quadratic hU]
  constructor
  · intro h
    -- the quadratic splits into two linear factors
    have hf : (2 * x - e + s) * (2 * x - e - s) = 0 := by
      linear_combination h - hsq
    rcases mul_eq_zero.1 hf with h1 | h1
    · left; linarith
    · right; linarith
  · rintro (h | h) <;> rw [h] <;> linear_combination hsq
```

## Locating the bands

Particle-hole symmetry sends a pole $x$ at $e$ to the pole $-x$ at $-e$.

```lean
/-- Particle-hole symmetry: the Hubbard-I spectrum contains `-x` whenever it contains `x`. -/
theorem particle_hole {W U x : ℝ} (h : x ∈ hubbardISpectrum W U) :
    -x ∈ hubbardISpectrum W U := by
  obtain ⟨e, he, hx, hp⟩ := h
  refine ⟨-e, ⟨by linarith [he.2], by linarith [he.1]⟩, neg_ne_zero.2 hx, ?_⟩
  rw [show 4 * -x = -(4 * x) by ring, div_neg]
  linarith
```

The identity for $g$ follows from squaring the root.

```lean
/-- For `U > 0` the energy `g = √(W² + U²) - W` is positive and satisfies
`g² + 2Wg = U²`. -/
theorem gap_equation {W U : ℝ} (hU : 0 < U) :
    0 < hubbardGap W U ∧ hubbardGap W U ^ 2 + 2 * W * hubbardGap W U = U ^ 2 := by
  have hsq := Real.sq_sqrt (show 0 ≤ W ^ 2 + U ^ 2 by positivity)
  have hlt : W < √(W ^ 2 + U ^ 2) := Real.lt_sqrt_of_sq_lt (by nlinarith)
  unfold hubbardGap
  exact ⟨by linarith, by linear_combination hsq⟩
```

The upper band uses the two factorisations above. In the forward direction, an $x$ beyond either edge would give a product the wrong sign, and `nlinarith` finds the contradiction. In the reverse direction, the proof supplies $e=x-U^2/(4x)$ and checks that it lies in the band.

```lean
/-- The positive energies in the Hubbard-I spectrum fill the interval `[g/2, g/2 + W]`,
where `g = √(W² + U²) - W`. -/
theorem upper_band {W U x : ℝ} (hW : 0 ≤ W) (hU : 0 < U) (hx : 0 < x) :
    x ∈ hubbardISpectrum W U ↔
      x ∈ Icc (hubbardGap W U / 2) (hubbardGap W U / 2 + W) := by
  obtain ⟨hg, hgU⟩ := gap_equation (W := W) hU
  set g := hubbardGap W U
  constructor
  · rintro ⟨e, ⟨he1, he2⟩, hp⟩
    rw [pole_iff_quadratic hU.ne'] at hp
    have h1 : 0 ≤ x * (e + W) := mul_nonneg hx.le (by linarith)
    have h2 : 0 ≤ x * (W - e) := mul_nonneg hx.le (by linarith)
    constructor
    · by_contra hc
      have h3 : 0 < (g - 2 * x) * (2 * x + g + 2 * W) :=
        mul_pos (by linarith [not_le.1 hc]) (by linarith)
      nlinarith
    · by_contra hc
      have h3 : 0 < (2 * x - 2 * W - g) * (2 * x + g) :=
        mul_pos (by linarith [not_le.1 hc]) (by linarith)
      nlinarith
  · rintro ⟨h1, h2⟩
    -- the band energy belonging to x is read off from the pole equation
    have h3 : 0 ≤ (2 * x - g) * (2 * x + g + 2 * W) :=
      mul_nonneg (by linarith) (by linarith)
    have h4 : 0 ≤ (g + 2 * W - 2 * x) * (2 * x + g) :=
      mul_nonneg (by linarith) (by linarith)
    have h5 : U ^ 2 / (4 * x) ≤ x + W := by
      rw [div_le_iff₀ (by positivity)]
      nlinarith
    have h6 : x - W ≤ U ^ 2 / (4 * x) := by
      rw [le_div_iff₀ (by positivity)]
      nlinarith
    exact ⟨x - U ^ 2 / (4 * x), ⟨by linarith, by linarith⟩, hx.ne', by ring⟩
```

The full spectrum follows by cases on the sign of $x$, with negative energies reflected to positive ones.

```lean
/-- The Hubbard-I spectrum of the half-filled band consists of exactly two bands of width `W`,
placed symmetrically about the Fermi level and separated by `√(W² + U²) - W`. -/
theorem hubbardI_bands {W U : ℝ} (hW : 0 ≤ W) (hU : 0 < U) :
    hubbardISpectrum W U =
      Icc (-(hubbardGap W U / 2 + W)) (-(hubbardGap W U / 2)) ∪
      Icc (hubbardGap W U / 2) (hubbardGap W U / 2 + W) := by
  have hg := (gap_equation (W := W) hU).1
  ext x
  rcases lt_trichotomy x 0 with hx | hx | hx
  · -- negative energies are mirror images of positive ones
    have hb := upper_band hW hU (neg_pos.2 hx)
    constructor
    · intro h
      obtain ⟨h1, h2⟩ := hb.1 (particle_hole h)
      exact Or.inl ⟨by linarith, by linarith⟩
    · rintro (⟨h1, h2⟩ | ⟨h1, h2⟩)
      · have h3 := particle_hole (hb.2 ⟨by linarith, by linarith⟩)
        rwa [neg_neg] at h3
      · linarith
  · constructor
    · rintro ⟨e, _, h0, _⟩
      exact absurd hx h0
    · rintro (⟨h1, h2⟩ | ⟨h1, h2⟩) <;> linarith
  · rw [upper_band hW hU hx]
    constructor
    · exact fun h => Or.inr h
    · rintro (⟨h1, h2⟩ | h)
      · linarith
      · exact h
```

The condition $U>0$ matters. At $U=0$ and $W=1$ the poles are the nonzero $x=e$, so the spectrum is $[-1,1]$ without $0$, whereas the formula gives all of $[-1,1]$. Had a pole been defined by $4x^2-4ex=U^2$ alone, nothing would change for $U>0$, but at $U=0$ every $e$ would acquire an extra root $x=0$, and the formula would hold there too.

## The contrast and the size of the gap

The comparison combines the unshifted DFT+U band with the bound $|x|\ge g/2$, attained on both sides.

```lean
/-- At `n = 1/2` DFT+U returns the unshifted band `[-W, W]`, while every Hubbard-I pole lies at
least `(√(W² + U²) - W)/2 > 0` from the Fermi level, a distance attained on both sides. -/
theorem dftU_gapless_hubbardI_gapped {W U : ℝ} (hW : 0 ≤ W) (hU : 0 < U) :
    dftUSpectrum W U (1 / 2) = Icc (-W) W ∧
    0 < hubbardGap W U / 2 ∧
    (∀ x ∈ hubbardISpectrum W U, hubbardGap W U / 2 ≤ |x|) ∧
    hubbardGap W U / 2 ∈ hubbardISpectrum W U ∧
    -(hubbardGap W U / 2) ∈ hubbardISpectrum W U := by
  have hg := (gap_equation (W := W) hU).1
  have hmem : hubbardGap W U / 2 ∈ hubbardISpectrum W U :=
    (upper_band hW hU (by linarith)).2 ⟨le_refl _, by linarith⟩
  refine ⟨by simp [dftUSpectrum], by linarith, ?_, hmem, particle_hole hmem⟩
  intro x hx
  rw [hubbardI_bands hW hU] at hx
  rcases hx with ⟨_, h⟩ | ⟨h, _⟩
  · exact le_trans (by linarith) (neg_le_abs x)
  · exact le_trans h (le_abs_self x)
```

The last theorem turns $g\le U$ and the identity for $g$ into the two bounds.

```lean
/-- The Hubbard-I gap lies between `U²/(2W + U)` and `U²/(2W)`. -/
theorem gap_bounds {W U : ℝ} (hW : 0 < W) (hU : 0 < U) :
    U ^ 2 / (2 * W + U) ≤ hubbardGap W U ∧ hubbardGap W U ≤ U ^ 2 / (2 * W) := by
  obtain ⟨hg, hgU⟩ := gap_equation (W := W) hU
  set g := hubbardGap W U
  -- the gap never exceeds U
  have hle : g ≤ U := by
    by_contra hc
    nlinarith [not_le.1 hc, mul_pos hW hg]
  constructor
  · rw [div_le_iff₀ (by positivity)]
    nlinarith [mul_nonneg hg.le (sub_nonneg.2 hle)]
  · rw [le_div_iff₀ (by positivity)]
    nlinarith [sq_nonneg g]

end

end HalfFilledHubbardBand
```

```lean
#print axioms HalfFilledHubbardBand.two_poles
#print axioms HalfFilledHubbardBand.dftU_gapless_hubbardI_gapped
#print axioms HalfFilledHubbardBand.gap_bounds
```

```
'HalfFilledHubbardBand.two_poles' depends on axioms: [propext, Classical.choice, Quot.sound]
'HalfFilledHubbardBand.dftU_gapless_hubbardI_gapped' depends on axioms: [propext, Classical.choice, Quot.sound]
'HalfFilledHubbardBand.gap_bounds' depends on axioms: [propext, Classical.choice, Quot.sound]
```

For this one-band, unpolarised model, the band edges give exact reference values for testing a Hubbard-I implementation. The gap at every $U>0$ is a property of the chosen self-energy and does not by itself show that a material is insulating.
